import Mathlib

/-!
# Phosphorus flux in silicon by pair diffusion in an interstitial gradient

Substitutional phosphorus in silicon (concentration C_A) is immobile; only dilute, neutral phosphorus–interstitial pairs move. The interstitial concentration C_I is prescribed. Local equilibrium gives the pair concentration K·C_A·C_I and the flux J = −D_P∇(K·C_A·C_I), with uniform pairing constant K (kk) and pair diffusivity D_P (dd).

In one dimension, x is depth, C_A = n0·exp(−x/L) and C_I = cs + gr·x. Here n0 and cs are surface concentrations, L is the decay length, and gr is dC_I/dx.

In two dimensions, with coordinates x and y, fA = exp(−a·x−b·y) and fI = exp(p·x+q·y) are C_A and C_I relative to their values at the origin. Their logarithmic gradients are g_A = (−a,−b) and g_I = (p,q).

On a grid, a1, a2 are C_A and i1, i2 are C_I at two neighbouring nodes.
-/

open Real

namespace PhosphorusFluxInSiliconByPair

/-- For the exponential phosphorus profile and the linear interstitial profile, the flux −D_P·d(K·C_A·C_I)/dx equals −D_P·K·(C_I·dC_A/dx + C_A·dC_I/dx), with dC_A/dx = −C_A/L and dC_I/dx = gr. -/
theorem pair_flux_splits_into_phosphorus_and_interstitial_gradient_terms (x L cs gr dd kk n0 : ℝ) (hx : 0 < x) (hL : 0 < L) (hcs : 0 < cs) (hgr : 0 < gr)
    (hdd : 0 < dd) (hkk : 0 < kk) (hn0 : 0 < n0) :
    (-dd) * deriv (fun x ↦ kk * n0 * exp ((-x) / L) * (cs + gr * x)) x = (-dd) * kk * ((cs + gr * x) * ((-n0) * exp ((-x) / L) / L) + n0 * exp ((-x) / L) * gr) := by
  have hder : HasDerivAt (fun x ↦ kk * n0 * exp ((-x) / L) * (cs + gr * x)) _ x :=
    (((hasDerivAt_id' _).fun_neg.div_const L).exp.const_mul (kk * n0)).fun_mul (((hasDerivAt_id' _).const_mul gr).const_add cs)
  rw [hder.deriv]
  ring

/-- For the two-dimensional exponential profiles, the scalar product of −∇(fA·fI), which is the flux up to a positive constant factor, with ∇fA equals −fA²·fI·(|g_A|² + g_A·g_I). Here |g_A|² = a² + b² and g_A·g_I = −a·p − b·q. -/
theorem flux_dot_phosphorus_gradient_for_exponential_profiles (x y a b p q fA fI : ℝ) (hx : 0 < x) (hy : 0 < y) (ha : 0 < a) (hb : 0 < b) (hp : 0 < p)
    (hq : 0 < q) (efA : fA = exp ((-a) * x - b * y)) (efI : fI = exp (p * x + q * y)) :
    (-deriv (fun x ↦ exp ((-a) * x - b * y) * exp (p * x + q * y)) x) * deriv (fun x ↦ exp ((-a) * x - b * y)) x - deriv (fun y ↦ exp ((-a) * x - b * y) * exp (p * x + q * y)) y * deriv (fun y ↦ exp ((-a) * x - b * y)) y = (-fA) * fI * fA * (a ^ 2 + b ^ 2 - a * p - b * q) := by
  subst efI efA
  have hder1 : HasDerivAt (fun x ↦ exp ((-a) * x - b * y) * exp (p * x + q * y)) _ x :=
    (((hasDerivAt_id' _).const_mul (-a)).sub_const (b * y)).exp.fun_mul (((hasDerivAt_id' _).const_mul p).add_const (q * y)).exp
  have hder2 : HasDerivAt (fun x ↦ exp ((-a) * x - b * y)) _ x :=
    (((hasDerivAt_id' _).const_mul (-a)).sub_const (b * y)).exp
  have hder3 : HasDerivAt (fun y ↦ exp ((-a) * x - b * y) * exp (p * x + q * y)) _ y :=
    (((hasDerivAt_id' _).const_mul b).const_sub ((-a) * x)).exp.fun_mul (((hasDerivAt_id' _).const_mul q).const_add (p * x)).exp
  have hder4 : HasDerivAt (fun y ↦ exp ((-a) * x - b * y)) _ y :=
    (((hasDerivAt_id' _).const_mul b).const_sub ((-a) * x)).exp
  rw [hder1.deriv, hder2.deriv, hder3.deriv, hder4.deriv]
  ring

/-- For the one-dimensional profiles, the total phosphorus concentration C_A·(1 + K·C_I) has the logarithmic derivative −1/L + θ·gr/C_I with respect to depth, where θ = K·C_I/(1 + K·C_I) is the paired fraction. -/
theorem log_gradient_of_total_phosphorus (x L cs gr kk n0 : ℝ) (hx : 0 < x) (hL : 0 < L) (hcs : 0 < cs) (hgr : 0 < gr)
    (hkk : 0 < kk) (hn0 : 0 < n0) :
    deriv (fun x ↦ log (n0 * exp ((-x) / L) * (1 + kk * (cs + gr * x)))) x = (-1) / L + kk * (cs + gr * x) / (1 + kk * (cs + gr * x)) * gr / (cs + gr * x) := by
  have hder : HasDerivAt (fun x ↦ log (n0 * exp ((-x) / L) * (1 + kk * (cs + gr * x)))) _ x :=
    ((((hasDerivAt_id' _).fun_neg.div_const L).exp.const_mul n0).fun_mul (((((hasDerivAt_id' _).const_mul gr).const_add cs).const_mul kk).const_add 1)).log (by positivity)
  rw [hder.deriv]
  field_simp

/-- Between two grid nodes, the arithmetic mean of C_I times the difference of C_A, plus the arithmetic mean of C_A times the difference of C_I, equals the difference of the product C_A·C_I. -/
theorem two_term_difference_with_means_eq_difference_of_products (a1 a2 i1 i2 : ℝ) (ha1 : 0 < a1) (ha2 : 0 < a2) (hi1 : 0 < i1) (hi2 : 0 < i2) :
    (i1 + i2) / 2 * (a2 - a1) + (a1 + a2) / 2 * (i2 - i1) = a2 * i2 - a1 * i1 := by
  ring

end PhosphorusFluxInSiliconByPair
